import Mathlib

/-!
# Resistivity times mean free path in a free-electron metal, and the surface condition in a thin film

A degenerate free-electron metal has a spherical Fermi surface of radius kk, two spin states, effective mass ms and one relaxation time tau; es is the elementary charge and hs is ħ. The electron density is n = kk³/(3π²), the bulk resistivity ms/(n·es²·tau), and the mean free path hs·kk·tau/ms.

A film of this metal fills 0 < z < dd, with an in-plane electric field. Each surface reflects a fraction p of the electrons specularly and scatters the rest diffusely. For electrons leaving z = 0 with normal velocity v_z > 0, the deviation from the equilibrium distribution is its bulk value times 1 − Ab·exp(−z/ell). Here Ab is an amplitude and ell = tau·v_z is the distance travelled normal to the film in one relaxation time. With mirror symmetry, the surface condition says that the deviation at z = 0 is p times that at z = dd.
-/

open Real

namespace ResistivityTimesMeanFreePathIn

/-- The product of the bulk resistivity and the mean free path equals 3π²·hs/(es²·kk²), which contains neither the relaxation time nor the effective mass. -/
theorem resistivity_times_mean_free_path_eq (ms tau kk es hs : ℝ) (hms : 0 < ms) (htau : 0 < tau) (hkk : 0 < kk) (hes : 0 < es)
    (hhs : 0 < hs) :
    ms / (kk ^ 3 / (3 * π ^ 2) * es ^ 2 * tau) * (hs * kk * tau / ms) = 3 * π ^ 2 * hs / (es ^ 2 * kk ^ 2) := by
  field_simp

/-- For p > 0 and a nonzero denominator, the amplitude Ab = (1 − p)/(1 − p·exp(−dd/ell)) satisfies the surface condition 1 − Ab = p·(1 − Ab·exp(−dd/ell)). -/
theorem amplitude_satisfies_surface_condition (dd ell p Ab : ℝ) (hdd : 0 < dd) (hell : 0 < ell) (hp : 0 < p)
    (hne : 1 - p * exp ((-dd) / ell) ≠ 0) (eAb : Ab = (1 - p) / (1 - p * exp ((-dd) / ell))) :
    1 - Ab = p * (1 - Ab * exp ((-dd) / ell)) := by
  subst eAb
  grind

end ResistivityTimesMeanFreePathIn
